import Mathlib

/-!
# Beta-elimination fraction of ethyl groups released from an indium alkyl

Ethyl groups leave an indium alkyl by beta elimination, giving ethene and In–H, or as radicals. Two radicals combine to butane or disproportionate to ethene and ethane. The hydrocarbons do not react further.

Amounts: nE or mE of ethene, nA or mA of ethane, nB or mB of butane; Nt of released ethyl groups; xb, dd and cc of beta-elimination, disproportionation and combination events; ss of released groups that take up In–H hydrogen and become ethane (zero except where ss appears).

phi is the fraction of groups released by beta elimination, dl the ratio of disproportionation to combination events, lam a common scale factor, and fs the value of (nE − nA)/(nE + nA + 2 nB). n0 is the initial radical concentration, t the time, and k the summed rate constant of both radical reactions, counted in events per volume.
-/

open Real

namespace BetaEliminationFractionOfEthylGroups

/-- For product amounts set by phi, Nt and dl, the difference of ethene and ethane, divided by the sum of ethene, ethane and twice the butane, equals the beta-elimination fraction phi. -/
theorem beta_elimination_fraction_from_products (Nt phi dl mA mB mE : ℝ) (hNt : 0 < Nt) (hphi : 0 < phi) (hdl : 0 < dl)
    (hne : mE + mA + 2 * mB ≠ 0) (emA : mA = (1 - phi) * Nt * dl / (2 * (1 + dl)))
    (emB : mB = (1 - phi) * Nt / (2 * (1 + dl))) (emE : mE = phi * Nt + mA) :
    (mE - mA) / (mE + mA + 2 * mB) = phi := by
  subst emE emB emA
  grind

/-- Counting four hydrogen atoms per two carbon atoms, plus two more per molecule of ethane and butane, gives the same total as counting 4, 6 and 10 hydrogen atoms per molecule of ethene, ethane and butane. -/
theorem hydrogen_count_of_hydrocarbons (nE nA nB : ℝ) (hnE : 0 < nE) (hnA : 0 < nA) (hnB : 0 < nB) :
    4 * (nE + nA + 2 * nB) + 2 * (nA + nB) = 4 * nE + 6 * nA + 10 * nB := by
  ring

/-- The radical concentration n0/(1 + 2 k n0 t) has a time derivative equal to −2k times its own square. -/
theorem radical_concentration_satisfies_second_order_decay (n0 k t : ℝ) (hn0 : 0 < n0) (hk : 0 < k) (ht : 0 < t) :
    deriv (fun t ↦ n0 / (1 + 2 * k * n0 * t)) t = (-2) * k * (n0 / (1 + 2 * k * n0 * t)) ^ 2 := by
  have hder : HasDerivAt (fun t ↦ n0 / (1 + 2 * k * n0 * t)) _ t :=
    (hasDerivAt_const _ n0).fun_div (((hasDerivAt_id' _).const_mul (2 * k * n0)).const_add 1) (by positivity)
  rw [hder.deriv]
  field_simp
  ring

/-- For product amounts set by phi, Nt and dl, the beta-elimination fraction phi equals an expression in the ethene amount, the butane amount and dl alone. -/
theorem beta_elimination_fraction_without_ethane_amount (Nt phi dl mB mA mE : ℝ) (hNt : 0 < Nt) (hphi : 0 < phi) (hdl : 0 < dl)
    (hne : mE + (2 + dl) * mB ≠ 0) (emB : mB = (1 - phi) * Nt / (2 * (1 + dl)))
    (emA : mA = (1 - phi) * Nt * dl / (2 * (1 + dl))) (emE : mE = phi * Nt + mA) :
    (mE - dl * mB) / (mE + (2 + dl) * mB) = phi := by
  subst emE emA emB
  grind

/-- When ss released groups become ethane by taking up In–H hydrogen, ethene minus ethane plus ss, divided by the sum of ethene, ethane and twice the butane, equals the share of beta elimination among all released groups. -/
theorem beta_elimination_fraction_with_hydrogen_uptake (xb dd cc ss : ℝ) (hxb : 0 < xb) (hdd : 0 < dd) (hcc : 0 < cc) (hss : 0 < ss) :
    (xb + dd - (dd + ss) + ss) / (xb + dd + (dd + ss) + 2 * cc) = xb / (xb + 2 * dd + 2 * cc + ss) := by
  ring

/-- Multiplying the amounts of ethene, ethane and butane by the same positive factor leaves the beta-elimination fraction fs unchanged. -/
theorem common_scale_factor_cancels_in_fraction (nE nA nB lam fs : ℝ) (hnE : 0 < nE) (hnA : 0 < nA) (hnB : 0 < nB) (hlam : 0 < lam)
    (efs : fs = (nE - nA) / (nE + nA + 2 * nB)) :
    (lam * nE - lam * nA) / (lam * nE + lam * nA + 2 * (lam * nB)) = fs := by
  subst efs
  field_simp

/-- The derivative of the fraction (nE − nA)/(nE + nA + 2 nB) with respect to the ethene amount is 2(nA + nB)/(nE + nA + 2 nB)². -/
theorem deriv_fraction_wrt_ethene (nE nA nB : ℝ) (hnE : 0 < nE) (hnA : 0 < nA) (hnB : 0 < nB) :
    deriv (fun nE ↦ (nE - nA) / (nE + nA + 2 * nB)) nE = 2 * (nA + nB) / (nE + nA + 2 * nB) ^ 2 := by
  have hder : HasDerivAt (fun nE ↦ (nE - nA) / (nE + nA + 2 * nB)) _ nE :=
    ((hasDerivAt_id' _).sub_const nA).fun_div (((hasDerivAt_id' _).add_const nA).add_const (2 * nB)) (by positivity)
  rw [hder.deriv]
  ring

/-- The derivative of the fraction (nE − nA)/(nE + nA + 2 nB) with respect to the ethane amount is −2(nE + nB)/(nE + nA + 2 nB)². -/
theorem deriv_fraction_wrt_ethane (nE nA nB : ℝ) (hnE : 0 < nE) (hnA : 0 < nA) (hnB : 0 < nB) :
    deriv (fun nA ↦ (nE - nA) / (nE + nA + 2 * nB)) nA = (-2) * (nE + nB) / (nE + nA + 2 * nB) ^ 2 := by
  have hder : HasDerivAt (fun nA ↦ (nE - nA) / (nE + nA + 2 * nB)) _ nA :=
    ((hasDerivAt_id' _).const_sub nE).fun_div (((hasDerivAt_id' _).const_add nE).add_const (2 * nB)) (by positivity)
  rw [hder.deriv]
  ring

/-- The derivative of the fraction (nE − nA)/(nE + nA + 2 nB) with respect to the butane amount is −2(nE − nA)/(nE + nA + 2 nB)². -/
theorem deriv_fraction_wrt_butane (nE nA nB : ℝ) (hnE : 0 < nE) (hnA : 0 < nA) (hnB : 0 < nB) :
    deriv (fun nB ↦ (nE - nA) / (nE + nA + 2 * nB)) nB = (-2) * (nE - nA) / (nE + nA + 2 * nB) ^ 2 := by
  have hder : HasDerivAt (fun nB ↦ (nE - nA) / (nE + nA + 2 * nB)) _ nB :=
    (hasDerivAt_const _ (nE - nA)).fun_div (((hasDerivAt_id' _).const_mul 2).const_add (nE + nA)) (by positivity)
  rw [hder.deriv]
  ring

end BetaEliminationFractionOfEthylGroups
